import Mathlib

/-!
# Kinetic energy fluctuations at fixed energy and the heat capacity

A classical system with f degrees of freedom and kinetic energy K quadratic in the momenta has fixed volume and total energy; a = f/2. With entropy k ln Φ (k is Boltzmann's constant, Φ the phase volume up to that energy), ⟨K⟩ = akT at temperature T. Let y = σ_K/⟨K⟩, where σ_K is the standard deviation of K. Then η = ay² is the variance of K divided by its canonical value a(kT)².

Two results are taken as premises. If the configurational density of states is proportional to u^(b−1), with u the potential energy and b > 0, then ⟨K²⟩/(kT)² = a(a+1)(a+b)/(a+b+1) and the heat capacity is C_V = (a+b)k. For a large system with smooth, extensive, strictly concave configurational entropy, and both energies of order f, C_V/k = a/(1 − ay²) to leading order. This expression is called the inferred heat capacity C.
-/

open Real

namespace KineticEnergyFluctuationsAtFixedEnergy

/-- For a power-law configurational density of states with a, b > 0, the second moment a(a+1)(a+b)/(a+b+1) of K minus its squared mean a² gives the variance ab/(a+b+1), all in units of (kT)². -/
theorem kinetic_energy_variance_for_power_law_density_of_states (a b : ℝ) (ha : 0 < a) (hb : 0 < b) :
    a * (a + 1) * (a + b) / (a + b + 1) - a ^ 2 = a * b / (a + b + 1) := by
  field_simp
  ring

/-- With the power-law variance ratio η = b/(a+b+1), where a, b > 0 and η ≠ 1, the expression (a+η)/(1−η) equals a+b, the heat capacity in units of k. -/
theorem heat_capacity_from_variance_ratio_for_power_law_density_of_states (a b : ℝ) (ha : 0 < a) (hb : 0 < b) (hne : 1 - b / (a + b + 1) ≠ 0) :
    (a + b / (a + b + 1)) / (1 - b / (a + b + 1)) = a + b := by
  grind

/-- At fixed relative fluctuation y, the inferred heat capacity C = a/(1 − ay²) satisfies (a/C)·∂C/∂a = 1/(1−η), where a, y > 0 and η = ay² ≠ 1. -/
theorem relative_sensitivity_of_inferred_heat_capacity_to_degrees_of_freedom (a y : ℝ) (ha : 0 < a) (hy : 0 < y) (hne : a / (1 - a * y ^ 2) ≠ 0)
    (hne1 : 1 - a * y ^ 2 ≠ 0) :
    a * deriv (fun a ↦ a / (1 - a * y ^ 2)) a / (a / (1 - a * y ^ 2)) = 1 / (1 - a * y ^ 2) := by
  have hder : HasDerivAt (fun a ↦ a / (1 - a * y ^ 2)) _ a :=
    (hasDerivAt_id' _).fun_div (((hasDerivAt_id' _).mul_const (y ^ 2)).const_sub 1) hne1
  rw [hder.deriv]
  field_simp
  ring

/-- At fixed a, the inferred heat capacity C = a/(1 − ay²) satisfies (y/C)·∂C/∂y = 2η/(1−η), where a, y > 0 and η = ay² ≠ 1. -/
theorem relative_sensitivity_of_inferred_heat_capacity_to_relative_fluctuation (a y : ℝ) (ha : 0 < a) (hy : 0 < y) (hne : a / (1 - a * y ^ 2) ≠ 0)
    (hne1 : 1 - a * y ^ 2 ≠ 0) :
    y * deriv (fun y ↦ a / (1 - a * y ^ 2)) y / (a / (1 - a * y ^ 2)) = 2 * a * y ^ 2 / (1 - a * y ^ 2) := by
  have hder : HasDerivAt (fun y ↦ a / (1 - a * y ^ 2)) _ y :=
    (hasDerivAt_const _ a).fun_div ((((hasDerivAt_id' _).fun_pow 2).const_mul a).const_sub 1) hne1
  rw [hder.deriv]
  field_simp
  ring

end KineticEnergyFluctuationsAtFixedEnergy
